import Mathlib

/-!
# Mean and variance of the removal efficiency in a CF₄ abatement fleet

Abatement units treat CF₄. The DRE of a unit is the fraction of the entering CF₄ mass that it destroys or removes. Two small groups of units are considered, one of three and one of five, and all DREs and loads are positive.

For three units, a1, a2, a3 are the DREs and w1, w2, w3 the loads, that is, the CF₄ masses entering the units. bmean is the unweighted mean of the DREs, and wmean is the mean load.

For five units, a1 to a5 are the DREs, amean is their mean, and avar is their variance with divisor 4.
-/

open Real

namespace MeanAndVarianceOfTheRemoval

/-- For three units, the load-weighted mean DRE minus the unweighted mean DRE equals the sum of the products of each unit's load deviation and DRE deviation from their means, divided by three times the mean load. -/
theorem weighted_mean_dre_sub_plain_mean_eq_deviation_products (a1 a2 a3 w1 w2 w3 bmean wmean : ℝ) (ha1 : 0 < a1) (ha2 : 0 < a2) (ha3 : 0 < a3)
    (hw1 : 0 < w1) (hw2 : 0 < w2) (hw3 : 0 < w3) (ebmean : bmean = (a1 + a2 + a3) / 3)
    (ewmean : wmean = (w1 + w2 + w3) / 3) :
    (w1 * a1 + w2 * a2 + w3 * a3) / (w1 + w2 + w3) - bmean = ((w1 - wmean) * (a1 - bmean) + (w2 - wmean) * (a2 - bmean) + (w3 - wmean) * (a3 - bmean)) / (3 * wmean) := by
  subst ewmean ebmean
  field_simp
  ring

/-- For five units, the sum of the squared DRE differences over all ten pairs, divided by 20, equals the variance of the DREs with divisor 4. -/
theorem dre_variance_eq_sum_sq_pair_differences (a1 a2 a3 a4 a5 amean avar : ℝ) (ha1 : 0 < a1) (ha2 : 0 < a2) (ha3 : 0 < a3)
    (ha4 : 0 < a4) (ha5 : 0 < a5) (eamean : amean = (a1 + a2 + a3 + a4 + a5) / 5)
    (eavar : avar = ((a1 - amean) ^ 2 + (a2 - amean) ^ 2 + (a3 - amean) ^ 2 + (a4 - amean) ^ 2 + (a5 - amean) ^ 2) / 4) :
    ((a1 - a2) ^ 2 + (a1 - a3) ^ 2 + (a1 - a4) ^ 2 + (a1 - a5) ^ 2 + (a2 - a3) ^ 2 + (a2 - a4) ^ 2 + (a2 - a5) ^ 2 + (a3 - a4) ^ 2 + (a3 - a5) ^ 2 + (a4 - a5) ^ 2) / 20 = avar := by
  subst eavar eamean
  ring

end MeanAndVarianceOfTheRemoval
